import Mathlib

/-!
# Meeting height of two crystallization fronts in a CoFeB film

An amorphous CoFeB film of thickness D lies between MgO and a crystalline Ru cap. During an isothermal anneal, one planar crystallization front starts at each face and moves into the film at constant speed. No crystals form inside the film, its thickness stays fixed, and the fronts stop where they meet.

The front from MgO starts at time p and has speed u; the front from Ru starts at time q and has speed w. Times count from the start of the anneal, and heights from the MgO face towards the cap. Once both fronts have started, and until they meet, their heights at time t are u(t − p) for the MgO front and D − w(t − q) for the Ru front. All five quantities D, u, w, p and q are positive.
-/

open Real

namespace MeetingHeightOfTwoCrystallizationFronts

/-- At the time (D + u p + w q)/(u + w), the expression u(t − p) for the height of the MgO front equals u(D + w(q − p))/(u + w). -/
theorem mgo_front_height_at_meeting_time (D u w p q : ℝ) (hD : 0 < D) (hu : 0 < u) (hw : 0 < w) (hp : 0 < p) (hq : 0 < q) :
    u * ((D + u * p + w * q) / (u + w) - p) = u * (D + w * (q - p)) / (u + w) := by
  field_simp
  ring

/-- At the time (D + u p + w q)/(u + w), the expression D − w(t − q) for the height of the Ru front equals u(D + w(q − p))/(u + w). -/
theorem ru_front_height_at_meeting_time (D u w p q : ℝ) (hD : 0 < D) (hu : 0 < u) (hw : 0 < w) (hp : 0 < p) (hq : 0 < q) :
    D - w * ((D + u * p + w * q) / (u + w) - q) = u * (D + w * (q - p)) / (u + w) := by
  field_simp
  ring

end MeetingHeightOfTwoCrystallizationFronts
